import Mathlib

/-!
# Refractive index from the optical potential and energy dependence of the X-ray critical angle

A wave crosses a medium of randomly placed, uncorrelated scatterers. To first order in the density, the refractive index n satisfies n² = 1 + 4π·nn·fr/q², where q is the vacuum wave number, nn the number density of scatterers and fr the forward scattering amplitude, here taken real and positive. For a nonrelativistic particle of mass mm in a potential U, n² = 1 − 2·mm·U/(hb²·q²), where hb is the reduced Planck constant.

For X-rays, all electrons are treated as free and absorption is neglected. The forward amplitude is then negative, and total reflection occurs below a small critical glancing angle proportional to √(dn·zz)/en. Here en is the photon energy, dn the number density of atoms and zz the number of electrons per atom. All variables are positive, and log is the natural logarithm.
-/

open Real

namespace RefractiveIndexFromTheOpticalPotential

/-- With the optical potential U = −2π·hb²·nn·fr/mm, the particle's squared refractive index 1 − 2·mm·U/(hb²·q²) equals the scattering expression 1 + 4π·nn·fr/q². -/
theorem optical_potential_reproduces_squared_refractive_index (q nn fr mm hb : ℝ) (hq : 0 < q) (hnn : 0 < nn) (hfr : 0 < fr) (hmm : 0 < mm)
    (hhb : 0 < hb) :
    1 - 2 * mm * ((-2) * π * hb ^ 2 * nn * fr / mm) / (hb ^ 2 * q ^ 2) = 1 + 4 * π * nn * fr / q ^ 2 := by
  field_simp
  ring

/-- At fixed atom density and electron number, the logarithm of √(dn·zz)/en, the factor to which the critical angle is proportional, has derivative −1/en with respect to the photon energy en. -/
theorem critical_angle_scaling_log_derivative_in_photon_energy (en dn zz : ℝ) (hen : 0 < en) (hdn : 0 < dn) (hzz : 0 < zz) :
    deriv (fun en ↦ log (√(dn * zz) / en)) en = (-1) / en := by
  have hder : HasDerivAt (fun en ↦ log (√(dn * zz) / en)) _ en :=
    ((hasDerivAt_const _ (√(dn * zz))).fun_div (hasDerivAt_id' _) (by positivity)).log (by positivity)
  rw [hder.deriv]
  field_simp
  ring

end RefractiveIndexFromTheOpticalPotential
